import Mathlib

/-!
# Quantum beats of a coupled bright and dark state

A bright state s and a dark state l form an isolated pair with energy gap D = Eₛ − Eₗ and real coupling V > 0. Both decay at the same rate, without pure dephasing. With this decay divided out, the density matrix σ has unit trace, population difference z = σₛₛ − σₗₗ and coherence σₛₗ = (x − iy)/2.

In the theorems t is time, Ds = D/ħ, Vs = V/ħ, ws = √(Ds² + 4Vs²) is the angular beat frequency, z0 is the initial value of z, and yy is y at time t.

The equations of motion are dx/dt = −Ds·y, dy/dt = Ds·x − 2Vs·z and dz/dt = 2Vs·y. Without initial coherence they give 2Vs·x = Ds·(z0 − z) and z(t) = z0·(Ds² + 4Vs²·cos(ws·t))/(Ds² + 4Vs²). The theorems take these expressions as given. Preparing the bright state means z0 = 1.
-/

open Real

namespace QuantumBeatsOfACoupledBright

/-- With the given population difference z(t), the coherence components x = Ds·(z0 − z)/(2Vs) and yy = (dz/dt)/(2Vs) satisfy dx/dt = −Ds·yy for t > 0. -/
theorem coherence_x_satisfies_equation_of_motion (t Vs Ds z0 yy : ℝ) (ht : 0 < t) (hVs : 0 < Vs) (hne : (√(Ds ^ 2 + 4 * Vs ^ 2)) ^ 2 ≠ 0)
    (eyy : yy = deriv (fun t ↦ z0 * (Ds ^ 2 + 4 * Vs ^ 2 * cos (√(Ds ^ 2 + 4 * Vs ^ 2) * t)) / (√(Ds ^ 2 + 4 * Vs ^ 2)) ^ 2) t / (2 * Vs)) :
    deriv (fun t ↦ Ds * (z0 - z0 * (Ds ^ 2 + 4 * Vs ^ 2 * cos (√(Ds ^ 2 + 4 * Vs ^ 2) * t)) / (√(Ds ^ 2 + 4 * Vs ^ 2)) ^ 2) / (2 * Vs)) t = (-Ds) * yy := by
  subst eyy
  have hder1 : HasDerivAt (fun t ↦ Ds * (z0 - z0 * (Ds ^ 2 + 4 * Vs ^ 2 * cos (√(Ds ^ 2 + 4 * Vs ^ 2) * t)) / (√(Ds ^ 2 + 4 * Vs ^ 2)) ^ 2) / (2 * Vs)) _ t :=
    ((((((((hasDerivAt_id' _).const_mul (√(Ds ^ 2 + 4 * Vs ^ 2))).cos.const_mul (4 * Vs ^ 2)).const_add (Ds ^ 2)).const_mul z0).div_const ((√(Ds ^ 2 + 4 * Vs ^ 2)) ^ 2)).const_sub z0).const_mul Ds).div_const (2 * Vs)
  have hder2 : HasDerivAt (fun t ↦ z0 * (Ds ^ 2 + 4 * Vs ^ 2 * cos (√(Ds ^ 2 + 4 * Vs ^ 2) * t)) / (√(Ds ^ 2 + 4 * Vs ^ 2)) ^ 2) _ t :=
    (((((hasDerivAt_id' _).const_mul (√(Ds ^ 2 + 4 * Vs ^ 2))).cos.const_mul (4 * Vs ^ 2)).const_add (Ds ^ 2)).const_mul z0).div_const ((√(Ds ^ 2 + 4 * Vs ^ 2)) ^ 2)
  rw [hder1.deriv, hder2.deriv]
  ring

/-- For z0 = 1 and t > 0, the given z(t) makes the bright-state fraction (1 + z)/2 of the surviving population equal to 1 − [2Vs²/(Ds² + 4Vs²)]·(1 − cos(ws·t)). -/
theorem bright_fraction_from_population_difference (t Vs Ds ws : ℝ) (ht : 0 < t) (hVs : 0 < Vs) (hne : (√(Ds ^ 2 + 4 * Vs ^ 2)) ^ 2 ≠ 0)
    (hne1 : Ds ^ 2 + 4 * Vs ^ 2 ≠ 0) (ews : ws = √(Ds ^ 2 + 4 * Vs ^ 2)) :
    (1 + 1 * (Ds ^ 2 + 4 * Vs ^ 2 * cos (√(Ds ^ 2 + 4 * Vs ^ 2) * t)) / (√(Ds ^ 2 + 4 * Vs ^ 2)) ^ 2) / 2 = 1 - 2 * Vs ^ 2 / (Ds ^ 2 + 4 * Vs ^ 2) * (1 - cos (ws * t)) := by
  subst ews
  field_simp
  rw [Real.sq_sqrt (by positivity)]
  ring

end QuantumBeatsOfACoupledBright
